import Mathlib

/-!
# Hole trapping in n-type silicon: steady state and decay times

Light creates electron–hole pairs in uniform n-type silicon with traps that each hold at most one additional hole and exchange holes only with the valence band. Without light there are no free holes and all traps are empty. Free holes recombine with electrons through a separate channel with constant lifetime r. The decay after switch-off is taken at low trap filling.

C is the capture coefficient, x the density of free excess holes, y the density of traps, and g the mean time a trap holds a hole. t is the trapping time 1/(C·y), the mean time to capture for a free hole when all traps are empty and recombination is left out. G is the generation rate of pairs per volume, and a1 and b1 are the electron and hole mobilities.
-/

open Real

namespace HoleTrappingInNTypeSilicon

/-- When the density of trapped holes is y·x/(x + 1/(C·g)), the traps capture holes at the same rate as they release them. -/
theorem capture_rate_eq_release_rate_at_steady_filling (g x y C : ℝ) (hg : 0 < g) (hx : 0 < x) (hy : 0 < y) (hC : 0 < C) :
    C * x * (y - y * x / (x + 1 / (C * g))) = y * x / (x + 1 / (C * g)) / g := by
  field_simp
  ring

/-- The quadratic λ² − (g(1 + r/t) + r)λ + r·g, whose roots are the two decay time constants, has the value −r²·g/t at λ = r. -/
theorem decay_quadratic_at_recombination_lifetime (r t g : ℝ) (hr : 0 < r) (ht : 0 < t) (hg : 0 < g) :
    r ^ 2 - (g * (1 + r / t) + r) * r + r * g = (-r ^ 2) * g / t := by
  ring

/-- The same quadratic has the value −g²·r/t when λ is the mean holding time g. -/
theorem decay_quadratic_at_holding_time (r t g : ℝ) (hr : 0 < r) (ht : 0 < t) (hg : 0 < g) :
    g ^ 2 - (g * (1 + r / t) + r) * g + r * g = (-g ^ 2) * r / t := by
  ring

/-- The steady excess conductivity computed from the mean free and trapped times of a hole, divided by the elementary charge and the sum of the mobilities, equals the free-hole density G·r plus a1/(a1 + b1) times the trapped-hole density. -/
theorem apparent_density_from_mean_free_and_trapped_times (r t g y G a1 b1 : ℝ) (hr : 0 < r) (ht : 0 < t) (hg : 0 < g) (hy : 0 < y) (hG : 0 < G)
    (ha1 : 0 < a1) (hb1 : 0 < b1) :
    G * (b1 * r + a1 * (r + r * g * (1 - G * r / (G * r + y * t / g)) / t)) / (a1 + b1) = G * r + a1 / (a1 + b1) * y * G * r / (G * r + y * t / g) := by
  field_simp
  ring

/-- The sum of the two decay time constants, g(1 + r/t) + r, minus the low-light limit of the apparent steady-state lifetime, r(1 + w·g/t), is g + (1 − w)·r·g/t, where w = a1/(a1 + b1). -/
theorem sum_of_decay_times_sub_low_light_apparent_lifetime (r t g a1 b1 : ℝ) (hr : 0 < r) (ht : 0 < t) (hg : 0 < g) (ha1 : 0 < a1) (hb1 : 0 < b1) :
    g * (1 + r / t) + r - r * (1 + a1 / (a1 + b1) * g / t) = g + (1 - a1 / (a1 + b1)) * r * g / t := by
  ring

end HoleTrappingInNTypeSilicon
